import Mathlib

/-!
# Mean exchange energy of N electrons in N orbitals and the t₂g overlap density

N electrons singly occupy N fixed orthonormal orbitals under a spin-independent Hamiltonian projected onto these states. The multiplets of total spin S have mean energy E₀ − K_av·[S(S+1) + N(N−4)/4], where E₀ is spin-independent and K_av is the mean exchange integral. Nv is N, Sv is S (in units of ħ), and cS is the bracket, the coefficient of −K_av.

In an octahedral t₂g³ model of Cr³⁺, the normalised yz and zx orbitals share a radial function R, and their overlap density is R² times an angular factor. Here u = z/r is the cosine of the polar angle, ph is the azimuth, and xy is the product (x/r)(y/r). The terms w2 and w4 are the angular factor's spherical-harmonic parts of degrees 2 and 4.
-/

open Real

namespace MeanExchangeEnergyOfNElectrons

/-- The coefficient of −K_av in the mean energy, S(S+1) + N(N−4)/4, exceeds its value at spin S − 1 by 2S. -/
theorem exchange_coefficient_step_eq_two_spin (Sv Nv cS : ℝ) (ecS : cS = Sv * (Sv + 1) + Nv * (Nv - 4) / 4) :
    cS - ((Sv - 1) * (Sv - 1 + 1) + Nv * (Nv - 4) / 4) = 2 * Sv := by
  subst ecS
  ring

/-- At the maximal spin S = N/2, the coefficient S(S+1) + N(N−4)/4 equals N(N−1)/2, the number of orbital pairs. -/
theorem exchange_coefficient_at_max_spin_eq_pair_count (Nv : ℝ) :
    Nv / 2 * (Nv / 2 + 1) + Nv * (Nv - 4) / 4 = Nv * (Nv - 1) / 2 := by
  ring

/-- The terms w2 = 15·xy/(28π) and w4 = 15·xy·(7u² − 1)/(28π) add up to 15·xy·u²/(4π), the angular factor of the overlap density of the yz and zx orbitals. -/
theorem t2g_overlap_angular_factor_split (u ph xy w2 w4 : ℝ) (exy : xy = (1 - u ^ 2) * cos ph * sin ph)
    (ew2 : w2 = 15 * xy / (28 * π)) (ew4 : w4 = 15 * xy * (7 * u ^ 2 - 1) / (28 * π)) :
    w2 + w4 = 15 * xy * u ^ 2 / (4 * π) := by
  subst ew4 ew2 exy
  ring

end MeanExchangeEnergyOfNElectrons
